import Mathlib

/-!
# Two calculus steps in the smoothed mode count of a round hard-wall nanowire

Free electrons in a round hard-wall wire of radius R have transverse wave numbers j/R, where j runs over the positive zeros of the Bessel functions of order nu = |m|, m an integer. The ballistic conductance counts these modes. A smoothed count with large wave-number scale κ uses x = κR, w = x² and the sum T = Σ 1/(j² + w)² at fixed nu.

Taken as given: T = −d/dw[(q − nu)/(2w)], where q = x·I′(x)/I(x) and I is the modified Bessel function of order nu. This q obeys x·dq/dx + q² = nu² + x². For large s = √(nu² + x²), one expands q = s + q1 + …, with first correction q1. The theorems treat nu, x and w as positive real numbers and take derivatives at fixed nu.
-/

open Real

namespace TwoCalculusStepsInTheSmoothed

/-- With s = √(nu² + x²), the correction q1 = −x²/(2s²) satisfies x·ds/dx + 2·s·q1 = 0, the first-order equation in the expansion of q. -/
theorem first_correction_solves_first_order_equation (x nu s q1 : ℝ) (hx : 0 < x) (hnu : 0 < nu) (es : s = √(nu ^ 2 + x ^ 2))
    (eq1 : q1 = (-x ^ 2) / (2 * s ^ 2)) :
    x * deriv (fun x ↦ √(nu ^ 2 + x ^ 2)) x + 2 * s * q1 = 0 := by
  subst eq1 es
  have hder : HasDerivAt (fun x ↦ √(nu ^ 2 + x ^ 2)) _ x :=
    (((hasDerivAt_id' _).fun_pow 2).const_add (nu ^ 2)).sqrt (by positivity)
  rw [hder.deriv]
  field_simp
  ring

/-- With s = √(nu² + w), minus the derivative with respect to w of (s − nu)/(2w) − 1/(4s²), which is (q − nu)/(2w) with q replaced by s + q1, equals (s − nu)/(2w²) − 1/(4ws) − 1/(4s⁴). -/
theorem mode_sum_approximation_from_two_term_expansion (w nu : ℝ) (hw : 0 < w) (hnu : 0 < nu) :
    -deriv (fun w ↦ (√(nu ^ 2 + w) - nu) / (2 * w) - 1 / (4 * (nu ^ 2 + w))) w = (√(nu ^ 2 + w) - nu) / (2 * w ^ 2) - 1 / (4 * w * √(nu ^ 2 + w)) - 1 / (4 * (nu ^ 2 + w) ^ 2) := by
  have hder : HasDerivAt (fun w ↦ (√(nu ^ 2 + w) - nu) / (2 * w) - 1 / (4 * (nu ^ 2 + w))) _ w :=
    (((((hasDerivAt_id' _).const_add (nu ^ 2)).sqrt (by positivity)).sub_const nu).fun_div ((hasDerivAt_id' _).const_mul 2) (by positivity)).fun_sub ((hasDerivAt_const _ 1).fun_div (((hasDerivAt_id' _).const_add (nu ^ 2)).const_mul 4) (by positivity))
  rw [hder.deriv]
  field_simp
  ring

end TwoCalculusStepsInTheSmoothed
